import Mathlib

/-!
# The constant-resistance bridged T-coil: coupling, frequency response and step response

A lossless, lumped, symmetric bridged T-coil, terminated in resistance Rr, feeds a load capacitance Cc at its centre tap and is designed for input resistance Rr at every frequency. Its damping ratio is z (zu in the step response). Lz is each winding's self-inductance, Mz their mutual inductance, kz the coupling coefficient, Cbz the bridging capacitance, and wnz the natural angular frequency. With τ = Rr·Cc and b = Cbz/Cc, the input-to-load transfer function is taken as H = 1/(1 + sτ/2 + bs²τ²), so 1/|H|² = (1 − by²)² + y²/4, where y = ωτ. Time divided by τ is x; sv is the Laplace variable s, here real and positive. Rs is the source resistance, Zbare the impedance of the uncompensated load (Rr parallel to Cc), and dlt the fractional excess of the actual load capacitance over Cc.
-/

open Real

namespace TheConstantResistanceBridgedTCoil

/-- For the design values Lz = (Rr²·Cc/4)(1 + 1/(4z²)) and Mz = (Rr²·Cc/4)(1 − 1/(4z²)), the ratio Mz/Lz equals the coupling coefficient kz = (4z² − 1)/(4z² + 1). -/
theorem design_inductance_ratio_eq_coupling (Rr Cc z Lz Mz kz : ℝ) (hRr : 0 < Rr) (hCc : 0 < Cc) (hz : 0 < z)
    (eLz : Lz = Rr ^ 2 * Cc / 4 * (1 + 1 / (4 * z ^ 2)))
    (eMz : Mz = Rr ^ 2 * Cc / 4 * (1 - 1 / (4 * z ^ 2)))
    (ekz : kz = (4 * z ^ 2 - 1) / (4 * z ^ 2 + 1)) :
    Mz / Lz = kz := by
  subst ekz eMz eLz
  field_simp

/-- For b = 1/8, the squared magnitude 1/((1 − by²)² + y²/4) takes the second-order Butterworth form 1/(1 + y⁴/64). -/
theorem squared_magnitude_is_butterworth_at_b_one_eighth (y : ℝ) (hy : 0 < y) (hne : (1 - 1 / 8 * y ^ 2) ^ 2 + y ^ 2 / 4 ≠ 0) :
    1 / ((1 - 1 / 8 * y ^ 2) ^ 2 + y ^ 2 / 4) = 1 / (1 + y ^ 4 / 64) := by
  ring

/-- For 0 < zu < 1, the expression for the load voltage after a unit step vanishes at time zero, stated as 1 plus this value being 1. -/
theorem step_response_starts_at_zero (zu : ℝ) (hzu : 0 < zu) (hne : √(1 - zu ^ 2) ≠ 0) :
    1 + (1 - exp ((-4) * zu ^ 2 * 0) * (cos (4 * zu * √(1 - zu ^ 2) * 0) + zu / √(1 - zu ^ 2) * sin (4 * zu * √(1 - zu ^ 2) * 0))) = 1 := by
  norm_num

/-- For 0 < zu < 1, the derivative of the step response with respect to the normalised time x is (4zu/√(1 − zu²))·exp(−4zu²·x)·sin(4zu·√(1 − zu²)·x). -/
theorem step_response_derivative (x zu : ℝ) (hx : 0 < x) (hzu : 0 < zu) (hne : √(1 - zu ^ 2) ≠ 0) :
    deriv (fun x ↦ 1 - exp ((-4) * zu ^ 2 * x) * (cos (4 * zu * √(1 - zu ^ 2) * x) + zu / √(1 - zu ^ 2) * sin (4 * zu * √(1 - zu ^ 2) * x))) x = 4 * zu / √(1 - zu ^ 2) * exp ((-4) * zu ^ 2 * x) * sin (4 * zu * √(1 - zu ^ 2) * x) := by
  have hder : HasDerivAt (fun x ↦ 1 - exp ((-4) * zu ^ 2 * x) * (cos (4 * zu * √(1 - zu ^ 2) * x) + zu / √(1 - zu ^ 2) * sin (4 * zu * √(1 - zu ^ 2) * x))) _ x :=
    (((hasDerivAt_id' _).const_mul ((-4) * zu ^ 2)).exp.fun_mul (((hasDerivAt_id' _).const_mul (4 * zu * √(1 - zu ^ 2))).cos.fun_add (((hasDerivAt_id' _).const_mul (4 * zu * √(1 - zu ^ 2))).sin.const_mul (zu / √(1 - zu ^ 2))))).const_sub 1
  rw [hder.deriv]
  grind

/-- The voltage divider formed by the source resistance and the uncompensated load has the ratio Rr/(Rr + Rs) divided by 1 + sv·Cc·Rr·Rs/(Rr + Rs), a one-pole form. -/
theorem uncompensated_divider_has_one_pole (sv Rr Cc Rs Zbare : ℝ) (hsv : 0 < sv) (hRr : 0 < Rr) (hCc : 0 < Cc) (hRs : 0 < Rs)
    (eZbare : Zbare = Rr / (1 + sv * Rr * Cc)) :
    Zbare / (Zbare + Rs) = Rr / (Rr + Rs) / (1 + sv * Cc * Rr * Rs / (Rr + Rs)) := by
  subst eZbare
  field_simp
  ring

/-- The reflection coefficient (Zbare − Rr)/(Zbare + Rr) of the uncompensated load equals −sv·τ/(2 + sv·τ). -/
theorem uncompensated_reflection_coefficient (sv Rr Cc Zbare : ℝ) (hsv : 0 < sv) (hRr : 0 < Rr) (hCc : 0 < Cc)
    (eZbare : Zbare = Rr / (1 + sv * Rr * Cc)) :
    (Zbare - Rr) / (Zbare + Rr) = (-sv) * Rr * Cc / (2 + sv * Rr * Cc) := by
  subst eZbare
  field_simp
  ring

/-- With Cbz = Cc/(16z²), wnz = 4z/τ and dlt > 0, the polynomial 1 + (1 + dlt)(sv·τ/2 + b·sv²·τ²), the denominator of the matched-source response for the load (1 + dlt)·Cc, has the standard two-pole form with natural frequency wnz/√(1 + dlt) and damping ratio z·√(1 + dlt). -/
theorem excess_load_rescales_natural_frequency_and_damping (sv Rr Cc z dlt Cbz wnz : ℝ) (hsv : 0 < sv) (hRr : 0 < Rr) (hCc : 0 < Cc) (hz : 0 < z)
    (hdlt : 0 < dlt) (eCbz : Cbz = Cc / (16 * z ^ 2)) (ewnz : wnz = 4 * z / (Rr * Cc)) :
    1 + (1 + dlt) * (sv * Rr * Cc / 2 + Cbz / Cc * sv ^ 2 * (Rr * Cc) ^ 2) = 1 + 2 * z * √(1 + dlt) * sv / (wnz / √(1 + dlt)) + sv ^ 2 / (wnz / √(1 + dlt)) ^ 2 := by
  subst ewnz eCbz
  field_simp
  rw [Real.sq_sqrt (by positivity)]
  ring

end TheConstantResistanceBridgedTCoil
